import Mathlib

/-!
# Enthalpies of a model crystal and the error in a vacancy free energy from scanning through melting

Consider a classical model crystal at zero pressure and temperature t, with Boltzmann's constant 1; a free energy g has enthalpy g − t·dg/dt. The assumed free energies are: 3t(ln(w/t) − 1/3) per crystal atom, with Debye temperature w; e1 − s1·t − c1·t²/2 for vacancy formation, with energy e1, entropy s1 and anharmonic coefficient c1; L1(1 − t/Ta) per atom for liquid minus crystal, with latent heat L1 and melting temperature Ta.

Reversible scaling scans a perfect cell (n atoms) and a one-vacancy cell (n−1 atoms) through melting and back. Averaging forward and backward works then gives an erroneous vacancy formation free energy. The last theorem takes the error's expression as given, for t above both freezing temperatures and below those where the superheated cells melt. There Ta is instead the perfect cell's freezing temperature, and Tb the vacancy cell's.
-/

open Real

namespace EnthalpiesOfAModelCrystalAnd

/-- For the classical Debye crystal, the enthalpy per atom minus the kinetic part 3t/2 equals 3t/2. -/
theorem crystal_enthalpy_minus_kinetic_energy (t w : ℝ) (ht : 0 < t) (hw : 0 < w) :
    3 * t * (log (w / t) - 1 / 3) - t * deriv (fun t ↦ 3 * t * (log (w / t) - 1 / 3)) t - 3 * t / 2 = 3 * t / 2 := by
  have hder : HasDerivAt (fun t ↦ 3 * t * (log (w / t) - 1 / 3)) _ t :=
    ((hasDerivAt_id' _).const_mul 3).fun_mul ((((hasDerivAt_const _ w).fun_div (hasDerivAt_id' _) (by positivity)).log (by positivity)).sub_const (1 / 3))
  rw [hder.deriv]
  field_simp
  ring

/-- The vacancy formation free energy e1 − s1·t − c1·t²/2 has the enthalpy e1 + c1·t²/2. -/
theorem vacancy_formation_enthalpy (t e1 s1 c1 : ℝ) (ht : 0 < t) (he1 : 0 < e1) (hs1 : 0 < s1) (hc1 : 0 < c1) :
    e1 - s1 * t - c1 * t ^ 2 / 2 - t * deriv (fun t ↦ e1 - s1 * t - c1 * t ^ 2 / 2) t = e1 + c1 * t ^ 2 / 2 := by
  have hder : HasDerivAt (fun t ↦ e1 - s1 * t - c1 * t ^ 2 / 2) _ t :=
    (((hasDerivAt_id' _).const_mul s1).const_sub e1).fun_sub ((((hasDerivAt_id' _).fun_pow 2).const_mul c1).div_const 2)
  rw [hder.deriv]
  ring

/-- The free energy difference per atom between liquid and crystal, L1(1 − t/Ta), corresponds to an enthalpy difference equal to the latent heat L1 at every temperature t. -/
theorem liquid_crystal_enthalpy_gap_eq_latent_heat (t L1 Ta : ℝ) (ht : 0 < t) (hL1 : 0 < L1) (hTa : 0 < Ta) :
    L1 * (1 - t / Ta) - t * deriv (fun t ↦ L1 * (1 - t / Ta)) t = L1 := by
  have hder : HasDerivAt (fun t ↦ L1 * (1 - t / Ta)) _ t :=
    (((hasDerivAt_id' _).div_const Ta).const_sub 1).const_mul L1
  rw [hder.deriv]
  ring

/-- The error (n − 1)·L1·t·(1/Ta − 1/Tb)/2 + (t/Tb − 1)(e1 + c1·t·Tb/2)/2 in the vacancy formation free energy has the derivative (t/2)[((n − 1)·L1 − e1)/Tb² − c1/2] with respect to the freezing temperature Tb of the vacancy cell. -/
theorem vacancy_free_energy_error_deriv_freezing_temperature (t n e1 c1 L1 Ta Tb : ℝ) (ht : 0 < t) (hn : 0 < n) (he1 : 0 < e1) (hc1 : 0 < c1)
    (hL1 : 0 < L1) (hTa : 0 < Ta) (hTb : 0 < Tb) :
    deriv (fun Tb ↦ (n - 1) * L1 * t * (1 / Ta - 1 / Tb) / 2 + (t / Tb - 1) * (e1 + c1 * t * Tb / 2) / 2) Tb = t * (((n - 1) * L1 - e1) / Tb ^ 2 - c1 / 2) / 2 := by
  have hder : HasDerivAt (fun Tb ↦ (n - 1) * L1 * t * (1 / Ta - 1 / Tb) / 2 + (t / Tb - 1) * (e1 + c1 * t * Tb / 2) / 2) _ Tb :=
    (((((hasDerivAt_const _ 1).fun_div (hasDerivAt_id' _) (by positivity)).const_sub (1 / Ta)).const_mul ((n - 1) * L1 * t)).div_const 2).fun_add (((((hasDerivAt_const _ t).fun_div (hasDerivAt_id' _) (by positivity)).sub_const 1).fun_mul ((((hasDerivAt_id' _).const_mul (c1 * t)).div_const 2).const_add e1)).div_const 2)
  rw [hder.deriv]
  field_simp
  ring

end EnthalpiesOfAModelCrystalAnd
